import Mathlib

/-!
# Thermophoretic suppression of particle deposition: derivative of the suppression ratio

Dilute GaN particles diffuse through a stagnant gas layer of thickness L towards a hot wafer, while thermophoresis drives them away from it at speed v. The speed v and the particle diffusion coefficient D are constant across the layer. The state is steady, the layer contains no particle sources, the particle density at its outer edge is fixed, and every particle that touches the wafer stays there.

The symbol P is the Péclet number vL/D, a positive real number, and exp P is e^P. Under these premises the deposition flux divided by its value for pure diffusion is the suppression ratio S = P/(e^P − 1). The theorems take this expression as given and compute two derivatives with respect to P: that of S, and that of the numerator of dS/dP.
-/

open Real

namespace ThermophoreticSuppressionOfParticleDepositionDerivative

/-- For a Péclet number P > 0, the derivative of the suppression ratio S = P/(e^P − 1) with respect to P is (e^P(1 − P) − 1)/(e^P − 1)². The denominators are assumed to be nonzero. -/
theorem suppression_ratio_deriv_wrt_peclet (P : ℝ) (hP : 0 < P) (hne : exp P - 1 ≠ 0) (hne1 : (exp P - 1) ^ 2 ≠ 0) :
    deriv (fun P ↦ P / (exp P - 1)) P = (exp P * (1 - P) - 1) / (exp P - 1) ^ 2 := by
  have hder : HasDerivAt (fun P ↦ P / (exp P - 1)) _ P :=
    (hasDerivAt_id' _).fun_div ((hasDerivAt_id' _).exp.sub_const 1) hne
  rw [hder.deriv]
  ring

/-- For a Péclet number P > 0, the numerator e^P(1 − P) − 1 of dS/dP has the derivative −P·e^P with respect to P. -/
theorem suppression_slope_numerator_deriv_wrt_peclet (P : ℝ) (hP : 0 < P) :
    deriv (fun P ↦ exp P * (1 - P) - 1) P = (-P) * exp P := by
  have hder : HasDerivAt (fun P ↦ exp P * (1 - P) - 1) _ P :=
    ((hasDerivAt_id' _).exp.fun_mul ((hasDerivAt_id' _).const_sub 1)).sub_const 1
  rw [hder.deriv]
  ring

end ThermophoreticSuppressionOfParticleDepositionDerivative
